import Mathlib

/-!
# Ion–neutral synergy in oxide etching: coverage and removal rate

Fluorocarbon radicals and Ar⁺ ions etch SiO₂. Radicals (flux Jn) stick with probability s on empty sites only; ions (flux Ji) each remove Yθ adsorbed units, θ being the coverage. Other processes are neglected. With constant A = sJn and B = YJi, site density sg and time t, the balance is sg·dθ/dt = A(1−θ) − Bθ. The steady coverage is θs = A/(A+B), the steady removal rate R = Bθs, and x = A/B. The assumed yield law gives B = B0(√(1+d)−1), with prefactor B0 and d = E/Eth−1 (ion energy E, threshold Eth).

For a hole whose walls consume no radicals and whose floor receives the full ion flux, x is the open-surface A/B, u the steady floor coverage, and D = s(1−K)/K, with K the radicals' probability of crossing the hole. At the floor, A/B is then x−Du.
-/

open Real

namespace IonNeutralSynergyInOxideEtching

/-- At the coverage θs = A/(A+B), the adsorption rate A(1−θs) equals the removal rate Bθs. -/
theorem steady_coverage_balances_adsorption_and_removal (A B : ℝ) (hA : 0 < A) (hB : 0 < B) :
    A * (1 - A / (A + B)) = B * A / (A + B) := by
  field_simp
  ring

/-- The steady removal rate R = AB/(A+B) satisfies 1/R = 1/A + 1/B. -/
theorem reciprocal_rate_eq_sum_of_reciprocals (A B : ℝ) (hA : 0 < A) (hB : 0 < B) :
    1 / (B * A / (A + B)) = 1 / A + 1 / B := by
  field_simp
  ring

/-- With A = xB, the steady removal rate divided by the ion-limited rate B is x/(1+x). -/
theorem rate_over_ion_limited_rate (B x : ℝ) (hB : 0 < B) (hx : 0 < x) :
    x * B * B / (x * B + B) / B = x / (1 + x) := by
  field_simp
  ring

/-- With A = xB, the neutral-limited rate A is 1 + x times the steady removal rate. -/
theorem neutral_limited_rate_overestimate_factor (B x : ℝ) (hB : 0 < B) (hx : 0 < x) :
    x * B / (x * B * B / (x * B + B)) = 1 + x := by
  field_simp
  ring

/-- With A = xB, the ion-limited rate B is 1 + 1/x times the steady removal rate. -/
theorem ion_limited_rate_overestimate_factor (B x : ℝ) (hB : 0 < B) (hx : 0 < x) :
    B / (x * B * B / (x * B + B)) = 1 + 1 / x := by
  field_simp

/-- At fixed B, the logarithmic sensitivity A·∂(ln R)/∂A of the steady removal rate equals the fraction of empty sites, 1 − θs. -/
theorem radical_sensitivity_eq_empty_fraction (A B : ℝ) (hA : 0 < A) (hB : 0 < B) :
    A * deriv (fun A ↦ log (A * B / (A + B))) A = 1 - A / (A + B) := by
  have hder : HasDerivAt (fun A ↦ log (A * B / (A + B))) _ A :=
    (((hasDerivAt_id' _).mul_const B).fun_div ((hasDerivAt_id' _).add_const B) (by positivity)).log (by positivity)
  rw [hder.deriv]
  field_simp

/-- At fixed A, the logarithmic sensitivity B·∂(ln R)/∂B of the steady removal rate equals the steady coverage θs. -/
theorem ion_sensitivity_eq_coverage (A B : ℝ) (hA : 0 < A) (hB : 0 < B) :
    B * deriv (fun B ↦ log (A * B / (A + B))) B = A / (A + B) := by
  have hder : HasDerivAt (fun B ↦ log (A * B / (A + B))) _ B :=
    (((hasDerivAt_id' _).const_mul A).fun_div ((hasDerivAt_id' _).const_add A) (by positivity)).log (by positivity)
  rw [hder.deriv]
  field_simp
  ring

/-- With B = B0(√(1+d) − 1), the derivative of R = AB/(A+B) with respect to the relative excess energy d is B0/2 at the threshold d = 0. -/
theorem rate_slope_at_threshold_energy (A B0 : ℝ) (hA : 0 < A) (hB0 : 0 < B0) (hne : A + B0 * (√(1 + 0) - 1) ≠ 0) :
    deriv (fun d ↦ A * B0 * (√(1 + d) - 1) / (A + B0 * (√(1 + d) - 1))) 0 = B0 / 2 := by
  have hder : HasDerivAt (fun d ↦ A * B0 * (√(1 + d) - 1) / (A + B0 * (√(1 + d) - 1))) _ 0 :=
    (((((hasDerivAt_id' _).const_add 1).sqrt (by positivity)).sub_const 1).const_mul (A * B0)).fun_div ((((((hasDerivAt_id' _).const_add 1).sqrt (by positivity)).sub_const 1).const_mul B0).const_add A) (by positivity)
  rw [hder.deriv]
  field_simp
  ring

/-- The coverage θ(t) = θs(1 − exp(−(A+B)t/sg)) satisfies the balance sg·dθ/dt = A(1−θ) − Bθ for t > 0. -/
theorem transient_coverage_satisfies_balance (A B sg t : ℝ) (hA : 0 < A) (hB : 0 < B) (hsg : 0 < sg) (ht : 0 < t) :
    sg * deriv (fun t ↦ A / (A + B) * (1 - exp ((-(A + B)) * t / sg))) t = A * (1 - A / (A + B) * (1 - exp ((-(A + B)) * t / sg))) - B * A / (A + B) * (1 - exp ((-(A + B)) * t / sg)) := by
  have hder : HasDerivAt (fun t ↦ A / (A + B) * (1 - exp ((-(A + B)) * t / sg))) _ t :=
    ((((hasDerivAt_id' _).const_mul (-(A + B))).div_const sg).exp.const_sub 1).const_mul (A / (A + B))
  rw [hder.deriv]
  field_simp
  ring

/-- The steady removal rate multiplied by the relaxation time sg/(A+B) equals sg·θs(1−θs). -/
theorem rate_times_relaxation_time (A B sg : ℝ) (hA : 0 < A) (hB : 0 < B) (hsg : 0 < sg) :
    A * B / (A + B) * sg / (A + B) = sg * (A / (A + B)) * (1 - A / (A + B)) := by
  field_simp
  ring

/-- At the floor of a hole, adsorption minus removal in units of B, (x − Du)(1 − u) − u, equals the quadratic Du² − (1 + x + D)u + x in the floor coverage u. -/
theorem floor_balance_is_quadratic_in_coverage (x D u : ℝ) (hx : 0 < x) (hD : 0 < D) (hu : 0 < u) :
    (x - D * u) * (1 - u) - u = D * u ^ 2 - (1 + x + D) * u + x := by
  ring

end IonNeutralSynergyInOxideEtching
